import Mathlib

/-!
# The quadratic for La filling of sites at an HfO₂/SiO₂ interface

An anneal shares a La dose M per area between an HfO₂ film of thickness L and S identical, independent sites per area at the HfO₂/SiO₂ interface. Each site holds at most one La atom, and N sites per area are filled. The dissolved La has uniform concentration c and no La is lost, so M = N + cL. Sites fill at the rate k₁c(S − N) and empty at the rate k₂N. At equilibrium c(S − N) = KN, with K = k₂/k₁. Eliminating c gives the balance (M − N)(S − N) = KLN.

In the theorems, Mx is the dose M, Sx is the site density S, Nx is the filled-site density N, and Ax is the product KL. All four are numbers per area and are taken to be positive.
-/

open Real

namespace TheQuadraticForLaFillingOf

/-- The difference of the two sides of the equilibrium balance, (M − N)(S − N) − KLN, equals the quadratic N² − (M + S + KL)N + MS in the filled-site density N. -/
theorem site_balance_expands_to_quadratic (Mx Sx Ax Nx : ℝ) (hMx : 0 < Mx) (hSx : 0 < Sx) (hAx : 0 < Ax) (hNx : 0 < Nx) :
    (Mx - Nx) * (Sx - Nx) - Ax * Nx = Nx ^ 2 - (Mx + Sx + Ax) * Nx + Mx * Sx := by
  ring

/-- At N = M, where the whole dose would sit at the interface, the quadratic N² − (M + S + KL)N + MS equals −KLM. -/
theorem quadratic_value_at_whole_dose_on_sites (Mx Sx Ax : ℝ) (hMx : 0 < Mx) (hSx : 0 < Sx) (hAx : 0 < Ax) :
    Mx ^ 2 - (Mx + Sx + Ax) * Mx + Mx * Sx = (-Ax) * Mx := by
  ring

/-- At N = S, where every interface site would be filled, the quadratic N² − (M + S + KL)N + MS equals −KLS. -/
theorem quadratic_value_at_all_sites_filled (Mx Sx Ax : ℝ) (hMx : 0 < Mx) (hSx : 0 < Sx) (hAx : 0 < Ax) :
    Sx ^ 2 - (Mx + Sx + Ax) * Sx + Mx * Sx = (-Ax) * Sx := by
  ring

end TheQuadraticForLaFillingOf
